import Mathlib

/-!
# Resistivity times mean free path in metals

In a metal whose carriers share one mean free path, the product of bulk resistivity and mean free path is a figure of merit for added scattering. The first theorem concerns a parabolic band with a spherical Fermi surface: k is the Fermi radius, m the band mass, hb the reduced Planck constant ħ, e1 the elementary charge and tau the relaxation time. The electron density is k³/(3π²), the resistivity is m divided by density · e1² · tau, and the mean free path is hb·k·tau/m.

The second theorem compares metals 1 and 2, with bulk resistivities p1 and p2 and products r1 and r2 of bulk resistivity and mean free path. A second scattering mechanism with constant path ℓ, the same in both metals, is taken to add r1/ℓ and r2/ℓ to their resistivities.
-/

open Real

namespace ResistivityTimesMeanFreePathIn

/-- For a parabolic band, the resistivity times the mean free path equals 12π³ħ/(e²S), where S = 4πk² is the area of the spherical Fermi surface. -/
theorem resistivity_mul_mean_free_path_eq_for_spherical_fermi_surface (k m hb e1 tau : ℝ) (hk : 0 < k) (hm : 0 < m) (hhb : 0 < hb) (he1 : 0 < e1)
    (htau : 0 < tau) :
    m / (k ^ 3 / (3 * π ^ 2) * e1 ^ 2 * tau) * (hb * k * tau / m) = 12 * π ^ 3 * hb / (e1 ^ 2 * 4 * π * k ^ 2) := by
  field_simp
  ring

/-- Two metals with different products r1 and r2 have equal total resistivities when 1/ℓ = (p2 − p1)/(r1 − r2). -/
theorem total_resistivities_eq_at_crossover (r1 r2 p1 p2 : ℝ) (hr1 : 0 < r1) (hr2 : 0 < r2) (hp1 : 0 < p1) (hp2 : 0 < p2)
    (hne : r1 - r2 ≠ 0) :
    p1 + r1 * (p2 - p1) / (r1 - r2) = p2 + r2 * (p2 - p1) / (r1 - r2) := by
  field_simp
  ring

end ResistivityTimesMeanFreePathIn
